import Mathlib

/-!
# Non-Gaussian corrections to the displacement of a molecule in a liquid

A molecule in a classical isotropic liquid undergoes a displacement of length r. Its self intermediate scattering function at wavenumber k is ⟨sin(kr)/(kr)⟩. Define y = k²⟨r²⟩/6 and the non-Gaussian parameter α₂ = 3⟨r⁴⟩/(5⟨r²⟩²) − 1. In the first theorem, m2 = ⟨r²⟩ and m4 = ⟨r⁴⟩.

The displacement density is expanded about a Gaussian in generalised Laguerre polynomials Lₙ of parameter 1/2 in u = 3r²/(2⟨r²⟩); z is the variable of their generating function.

In the last two theorems, the displacement is a sum of n independent, identically distributed isotropic steps of length b, with m2 = ⟨b²⟩ and m4 = ⟨b⁴⟩. Then ⟨r²⟩ = n·m2, and one further step adds ⟨b⁴⟩ + (10/3)⟨r²⟩⟨b²⟩ to ⟨r⁴⟩. The symbol fourN is ⟨r⁴⟩ after n steps, taken by hypothesis to be n·m4 + (5/3)n(n − 1)·m2².
-/

open Real

namespace NonGaussianCorrectionsToTheDisplacement

/-- The term k⁴⟨r⁴⟩/120 in the series of the self intermediate scattering function equals (1 + α₂)y²/2. -/
theorem scattering_quartic_term_via_non_gaussian_parameter (k m2 m4 : ℝ) (hk : 0 < k) (hm2 : 0 < m2) (hm4 : 0 < m4) :
    k ^ 4 * m4 / 120 = (1 + (3 * m4 / (5 * m2 ^ 2) - 1)) * (k ^ 2 * m2 / 6) ^ 2 / 2 := by
  field_simp
  ring

/-- The derivative with respect to z of the generating function (1 − z)^(−3/2)·exp(−uz/(1 − z)) at z = 0 is 3/2 − u, the Laguerre polynomial L₁(u). -/
theorem laguerre_generating_function_deriv_at_zero (u : ℝ) (hu : 0 < u) (hne : (√(1 - 0)) ^ 3 ≠ 0) :
    deriv (fun z ↦ 1 / (√(1 - z)) ^ 3 * exp ((-u) * z / (1 - z))) 0 = 3 / 2 - u := by
  have hder : HasDerivAt (fun z ↦ 1 / (√(1 - z)) ^ 3 * exp ((-u) * z / (1 - z))) _ 0 :=
    ((hasDerivAt_const _ 1).fun_div ((((hasDerivAt_id' _).const_sub 1).sqrt (by positivity)).fun_pow 3) (by positivity)).fun_mul (((hasDerivAt_id' _).const_mul (-u)).fun_div ((hasDerivAt_id' _).const_sub 1) (by positivity)).exp
  rw [hder.deriv]
  simp
  ring

/-- When n increases by one, the expression n·m4 + (5/3)n(n − 1)·m2² for the fourth moment grows by m4 + (10/3)n·m2², the amount that one further independent step adds. -/
theorem fourth_moment_formula_increment_per_step (n m2 m4 fourN : ℝ) (hn : 0 < n) (hm2 : 0 < m2) (hm4 : 0 < m4)
    (efourN : fourN = n * m4 + 5 * n * (n - 1) * m2 ^ 2 / 3) :
    (n + 1) * m4 + 5 * (n + 1) * (n + 1 - 1) * m2 ^ 2 / 3 - fourN = m4 + 10 * n * m2 ^ 2 / 3 := by
  subst efourN
  ring

/-- With second moment n·m2 and fourth moment n·m4 + (5/3)n(n − 1)·m2², the non-Gaussian parameter after n steps equals that of a single step divided by n. -/
theorem non_gaussian_parameter_of_n_steps_eq_single_step_div_n (n m2 m4 fourN : ℝ) (hn : 0 < n) (hm2 : 0 < m2) (hm4 : 0 < m4)
    (efourN : fourN = n * m4 + 5 * n * (n - 1) * m2 ^ 2 / 3) :
    3 * fourN / (5 * (n * m2) ^ 2) - 1 = (3 * m4 / (5 * m2 ^ 2) - 1) / n := by
  subst efourN
  field_simp
  ring

end NonGaussianCorrectionsToTheDisplacement
